import Mathlib

/-!
# Heavy-fermion flat band of twisted trilayer graphene: Berry curvature crossing and energy correction

The mirror-even sector of twisted trilayer graphene is described by the topological heavy-fermion model, with hybridisation γ, velocity v (including ħ), conduction-band mass M and f level ε. The premises are independent electrons, no f–f hopping and momentum-independent hybridisation. Momentum k is measured from Γ.

For M = ε = 0, the flat band has Berry curvature of magnitude 2k₀²/(k² + k₀²)², where k₀ = γ/v. In the theorems, q is k₀, and q2 is its value k₀′ after γ or v is changed.

Alternatively, one of M and ε is switched on to a value Δ > 0, written xs. In the Hamiltonian block with mass +M, the energy E of the former flat band then lies below its first-order prediction by E²(Δ − E)/R², where R² = γ² + v²k². The theorems are algebraic steps with these expressions.
-/

open Real

namespace HeavyFermionFlatBandOfTwisted

/-- For positive k₀ and k₀′, the Berry curvature magnitudes 2k₀²/(k² + k₀²)² and 2k₀′²/(k² + k₀′²)² are equal at the momentum k = √(k₀k₀′). -/
theorem berry_curvatures_equal_at_geometric_mean (q q2 : ℝ) (hq : 0 < q) (hq2 : 0 < q2) :
    2 * q ^ 2 / ((√(q * q2)) ^ 2 + q ^ 2) ^ 2 = 2 * q2 ^ 2 / (q * q2 + q2 ^ 2) ^ 2 := by
  field_simp
  rw [Real.sq_sqrt (by positivity)]
  ring

/-- At E = 2Δ/3, the numerator E²(Δ − E) of the correction to the first-order band energy equals 4Δ³/27. -/
theorem energy_correction_numerator_at_two_thirds_delta (xs : ℝ) (hxs : 0 < xs) :
    (2 * xs / 3) ^ 2 * (xs - 2 * xs / 3) = 4 * xs ^ 3 / 27 := by
  ring

end HeavyFermionFlatBandOfTwisted
